import Mathlib

/-!
# Light-hole masses and their quartic correction in a tensile (001) layer

The six-band model describes holes in a uniform diamond-structure (001) layer under biaxial tension. Energies are hole energies without the hydrostatic shift. Ds>0 is the spin-orbit splitting, and Qq=b(e_zz−e_xx)>0, with shear deformation potential b and strain e. At k=0 the heavy-hole energy is Qq and the light-hole energy ELs; Gs and Ws are the gaps from the light hole to the heavy and split-off holes. fs is the strain-dependent factor in the light-hole masses.

With Luttinger parameters γ₁, γ₂, γ₃, free-electron mass m₀ and K=ħ²/(2m₀), set p1=Kγ₁, p2=Kγ₂ and xx=fs·p2. The wavevector is (kx, ky, kz), with z the growth axis. Pk=p1(kx²+ky²+kz²) and qk=p2(kx²+ky²−2kz²) are kinetic terms; first-order perturbation theory gives the light-hole energy Pk−fs·qk, measured from ELs. In the quartic correction to this energy, As multiplies −K²[γ₂²(kx²−ky²)²+4γ₃²kx²ky²] and Bs multiplies −K²γ₃²(kx²+ky²)kz².
-/

open Real

namespace LightHoleMassesAndTheirQuartic

/-- The weight of the Z valence orbital in the light-hole state at k = 0, given by 1/2 + (Ds + 9Qq)/(6Ws), equals (1 + fs)/3. -/
theorem z_orbital_weight_from_mass_factor (Ds Qq Ws fs : ℝ) (hDs : 0 < Ds) (hQq : 0 < Qq)
    (eWs : Ws = √(Ds ^ 2 + 2 * Qq * Ds + 9 * Qq ^ 2))
    (efs : fs = 1 / 2 + (Ds + 9 * Qq) / (2 * Ws)) :
    1 / 2 + (Ds + 9 * Qq) / (6 * Ws) = (1 + fs) / 3 := by
  subst efs eWs
  ring

/-- The heavy-hole energy Qq minus the light-hole energy ELs = (Ds − Qq − Ws)/2 equals Gs = (3Qq − Ds + Ws)/2. -/
theorem heavy_light_hole_gap (Ds Qq Ws ELs Gs : ℝ) (hDs : 0 < Ds) (hQq : 0 < Qq)
    (eWs : Ws = √(Ds ^ 2 + 2 * Qq * Ds + 9 * Qq ^ 2)) (eELs : ELs = (Ds - Qq - Ws) / 2)
    (eGs : Gs = (3 * Qq - Ds + Ws) / 2) :
    Qq - ELs = Gs := by
  subst eGs eELs eWs
  ring

/-- The square of the gap Ws between the light and split-off holes exceeds (Ds − 3Qq)² by 8·Qq·Ds. -/
theorem split_off_gap_square_difference (Ds Qq Ws : ℝ) (hDs : 0 < Ds) (hQq : 0 < Qq)
    (eWs : Ws = √(Ds ^ 2 + 2 * Qq * Ds + 9 * Qq ^ 2)) :
    Ws ^ 2 - (Ds - 3 * Qq) ^ 2 = 8 * Qq * Ds := by
  subst eWs
  rw [Real.sq_sqrt (by positivity)]
  ring

/-- The first-order light-hole energy Pk − fs·qk is a quadratic form in the wavevector, with coefficient p1 − fs·p2 in the layer plane and p1 + 2·fs·p2 along the growth axis. -/
theorem parabolic_energy_in_plane_and_axial_coefficients (Ds Qq p1 p2 kx ky kz Pk Ws fs qk : ℝ) (hDs : 0 < Ds) (hQq : 0 < Qq) (hp1 : 0 < p1)
    (hp2 : 0 < p2) (ePk : Pk = p1 * (kx ^ 2 + ky ^ 2 + kz ^ 2))
    (eWs : Ws = √(Ds ^ 2 + 2 * Qq * Ds + 9 * Qq ^ 2))
    (efs : fs = 1 / 2 + (Ds + 9 * Qq) / (2 * Ws))
    (eqk : qk = p2 * (kx ^ 2 + ky ^ 2 - 2 * kz ^ 2)) :
    Pk - fs * qk = (p1 - fs * p2) * (kx ^ 2 + ky ^ 2) + (p1 + 2 * fs * p2) * kz ^ 2 := by
  subst eqk efs eWs ePk
  ring

/-- At fixed spin-orbit splitting, the derivative of the k = 0 light-hole energy with respect to the strain energy Qq is −fs. -/
theorem light_hole_energy_deriv_eq_neg_mass_factor (Ds Qq Ws fs : ℝ) (hDs : 0 < Ds) (hQq : 0 < Qq)
    (eWs : Ws = √(Ds ^ 2 + 2 * Qq * Ds + 9 * Qq ^ 2))
    (efs : fs = 1 / 2 + (Ds + 9 * Qq) / (2 * Ws)) :
    deriv (fun Qq ↦ (Ds - Qq - √(Ds ^ 2 + 2 * Qq * Ds + 9 * Qq ^ 2)) / 2) Qq = -fs := by
  subst efs eWs
  have hder : HasDerivAt (fun Qq ↦ (Ds - Qq - √(Ds ^ 2 + 2 * Qq * Ds + 9 * Qq ^ 2)) / 2) _ Qq :=
    (((hasDerivAt_id' _).const_sub Ds).fun_sub ((((((hasDerivAt_id' _).const_mul 2).mul_const Ds).const_add (Ds ^ 2)).fun_add (((hasDerivAt_id' _).fun_pow 2).const_mul 9)).sqrt (by positivity))).div_const 2
  rw [hder.deriv]
  ring

/-- For Gs ≠ 0, the combination (4As + 2Bs)/9, which enters the quartic correction along [111], equals 4(1/Gs + 1/Ws). The explicit dependence on fs cancels. -/
theorem quartic_coefficient_along_111_from_gaps (Ds Qq Ws Gs fs As Bs : ℝ) (hDs : 0 < Ds) (hQq : 0 < Qq) (hne : Gs ≠ 0)
    (eWs : Ws = √(Ds ^ 2 + 2 * Qq * Ds + 9 * Qq ^ 2)) (eGs : Gs = (3 * Qq - Ds + Ws) / 2)
    (efs : fs = 1 / 2 + (Ds + 9 * Qq) / (2 * Ws)) (eAs : As = 3 * (2 - fs) / Gs)
    (eBs : Bs = 6 * (1 + fs) / Gs + 18 / Ws) :
    (4 * As + 2 * Bs) / 9 = 4 * (1 / Gs + 1 / Ws) := by
  subst eBs eAs efs eGs eWs
  ring

/-- The product of the two in-plane coefficients p1 − xx and the growth-axis coefficient p1 + 2xx of the parabolic energy equals p1³ − 3·p1·xx² + 2xx³, with no term linear in xx. -/
theorem inverse_mass_product_has_no_linear_term (p1 xx : ℝ) (hp1 : 0 < p1) (hxx : 0 < xx) :
    (p1 - xx) ^ 2 * (p1 + 2 * xx) = p1 ^ 3 - 3 * p1 * xx ^ 2 + 2 * xx ^ 3 := by
  ring

end LightHoleMassesAndTheirQuartic
